import Mathlib

/-!
# Amplitude damping of a two-level emitter in a Lorentzian reservoir

A two-level emitter couples, in the rotating-wave approximation, to a bosonic reservoir initially in its vacuum. The spectral density J is a Lorentzian on the whole frequency axis, centred on the transition frequency ω₀, with half-width λ (lam). The coupling is measured by γ₀ = 2πJ(ω₀) or by κ² = ∫J dω = γ₀λ/2; kd denotes κ².

In the frame rotating at ω₀, the excited-state amplitude at time t is taken as given:
G(t) = exp(−λt/2)[cosh(dt/2) + (λ/d) sinh(dt/2)],
where d = √(λ² − 4κ²), so κ² = (λ² − d²)/4. Here d is real and positive, corresponding to weak coupling, γ₀ < λ/2. At critical coupling, γ₀ = λ/2 and d = 0, the amplitude is Gc = exp(−λt/2)(1 + λt/2). The time-dependent decay rate is γ(t) = −2(dG/dt)/G.
-/

open Real

namespace AmplitudeDampingOfATwoLevel

/-- For positive λ and d, the excited-state amplitude G equals 1 at t = 0. -/
theorem amplitude_initially_one (lam d : ℝ) (hlam : 0 < lam) (hd : 0 < d) :
    exp ((-lam) * 0 / 2) * (cosh (d * 0 / 2) + lam / d * sinh (d * 0 / 2)) = 1 := by
  norm_num

/-- For positive λ, d and t, the time derivative of the excited-state amplitude G is −(2κ²/d) exp(−λt/2) sinh(dt/2), where κ² = (λ² − d²)/4. -/
theorem amplitude_time_derivative (t lam d kd : ℝ) (ht : 0 < t) (hlam : 0 < lam) (hd : 0 < d)
    (ekd : kd = (lam ^ 2 - d ^ 2) / 4) :
    deriv (fun t ↦ exp ((-lam) * t / 2) * (cosh (d * t / 2) + lam / d * sinh (d * t / 2))) t = (-(2 * kd / d)) * exp ((-lam) * t / 2) * sinh (d * t / 2) := by
  subst ekd
  have hder : HasDerivAt (fun t ↦ exp ((-lam) * t / 2) * (cosh (d * t / 2) + lam / d * sinh (d * t / 2))) _ t :=
    (((hasDerivAt_id' _).const_mul (-lam)).div_const 2).exp.fun_mul ((((hasDerivAt_id' _).const_mul d).div_const 2).cosh.fun_add ((((hasDerivAt_id' _).const_mul d).div_const 2).sinh.const_mul (lam / d)))
  rw [hder.deriv]
  field_simp
  ring

/-- For positive λ and d with κ² = (λ² − d²)/4, the expression 4κ²/(λ + d) for the long-time decay rate at weak coupling equals λ − d. -/
theorem long_time_rate_expression_eq_lam_sub_d (lam d kd : ℝ) (hlam : 0 < lam) (hd : 0 < d) (ekd : kd = (lam ^ 2 - d ^ 2) / 4) :
    4 * kd / (lam + d) = lam - d := by
  subst ekd
  field_simp
  ring

/-- At critical coupling, for positive λ and t, the decay rate −2(dGc/dt)/Gc equals λ²t/(2 + λt). -/
theorem decay_rate_at_critical_coupling (t lam Gc : ℝ) (ht : 0 < t) (hlam : 0 < lam)
    (eGc : Gc = exp ((-lam) * t / 2) * (1 + lam * t / 2)) :
    (-2) * deriv (fun t ↦ exp ((-lam) * t / 2) * (1 + lam * t / 2)) t / Gc = lam ^ 2 * t / (2 + lam * t) := by
  subst eGc
  have hder : HasDerivAt (fun t ↦ exp ((-lam) * t / 2) * (1 + lam * t / 2)) _ t :=
    (((hasDerivAt_id' _).const_mul (-lam)).div_const 2).exp.fun_mul ((((hasDerivAt_id' _).const_mul lam).div_const 2).const_add 1)
  rw [hder.deriv]
  field_simp
  ring

end AmplitudeDampingOfATwoLevel
